import Mathlib

/-!
# Steady Composition of AlGaN Growing under Gallium Loss

A film of AlₓGa₁₋ₓN grows steadily in hydrogen, where x is the aluminium fraction on the cation sites. Aluminium enters the surface layer at rate A and all of it stays. Gallium enters at rate B and is lost for good at rate D(1−x), so D is the loss rate of a surface with x = 0. Nitrogen is supplied in sufficient amount, and the surface layer has the same composition as the film buried beneath it. All rates count atoms per unit area and time, and A, B and D are positive.

The aluminium balance x(A + B − D(1−x)) = A then has one positive solution, the steady aluminium fraction xs = (D − A − B + S)/(2D), with S = √((A + B − D)² + 4AD).
-/

open Real

namespace SteadyCompositionOfAlganGrowingUnder

/-- The derivative of the steady aluminium fraction with respect to the gallium loss coefficient D, at fixed arrival rates A and B, is xs(1 − xs)/S. -/
theorem deriv_steady_aluminium_fraction_wrt_gallium_loss_coefficient (A B D S xs : ℝ) (hA : 0 < A) (hB : 0 < B) (hD : 0 < D) (hne : S ≠ 0)
    (eS : S = √((A + B - D) ^ 2 + 4 * A * D)) (exs : xs = (D - A - B + S) / (2 * D)) :
    deriv (fun D ↦ (D - A - B + √((A + B - D) ^ 2 + 4 * A * D)) / (2 * D)) D = xs * (1 - xs) / S := by
  subst exs eS
  have hder : HasDerivAt (fun D ↦ (D - A - B + √((A + B - D) ^ 2 + 4 * A * D)) / (2 * D)) _ D :=
    ((((hasDerivAt_id' _).sub_const A).sub_const B).fun_add (((((hasDerivAt_id' _).const_sub (A + B)).fun_pow 2).fun_add ((hasDerivAt_id' _).const_mul (4 * A))).sqrt (by positivity))).fun_div ((hasDerivAt_id' _).const_mul 2) (by positivity)
  rw [hder.deriv]
  grind

/-- The derivative of the steady aluminium fraction with respect to the aluminium arrival rate A, at fixed B and D, is (1 − xs)/S. -/
theorem deriv_steady_aluminium_fraction_wrt_aluminium_arrival_rate (A B D S xs : ℝ) (hA : 0 < A) (hB : 0 < B) (hD : 0 < D) (hne : S ≠ 0)
    (eS : S = √((A + B - D) ^ 2 + 4 * A * D)) (exs : xs = (D - A - B + S) / (2 * D)) :
    deriv (fun A ↦ (D - A - B + √((A + B - D) ^ 2 + 4 * A * D)) / (2 * D)) A = (1 - xs) / S := by
  subst exs eS
  have hder : HasDerivAt (fun A ↦ (D - A - B + √((A + B - D) ^ 2 + 4 * A * D)) / (2 * D)) _ A :=
    ((((hasDerivAt_id' _).const_sub D).sub_const B).fun_add ((((((hasDerivAt_id' _).add_const B).sub_const D).fun_pow 2).fun_add (((hasDerivAt_id' _).const_mul 4).mul_const D)).sqrt (by positivity))).div_const (2 * D)
  rw [hder.deriv]
  field_simp
  ring

end SteadyCompositionOfAlganGrowingUnder
